import Mathlib

/-!
# Radial outflow of a liquid film during spin coating

A thin, flat film of a Newtonian polymer solution, of uniform thickness H, lies on a spinning wafer. The liquid has density rho and viscosity eta, and w is the wafer's angular speed. The coordinate r is the distance from the axis, and z is the height above the wafer. The liquid sticks to the wafer and feels no shear stress at its free surface z = H. Viscous stress balances the centrifugal force; inertia in the rotating frame, the Coriolis force, gravity and capillary forces are neglected.

The theorems take two expressions as given: the radial velocity v = rho·w²·r·(H·z − z²/2)/eta, and its integral over the film's thickness, q = rho·w²·r·H³/(3·eta), which is the volume flow per unit length of circumference. The quantities r, H, eta, rho and w are positive.
-/

open Real

namespace RadialOutflowOfALiquidFilm

/-- The radial velocity profile v is zero at the wafer, z = 0, so it meets the no-slip condition. -/
theorem radial_velocity_vanishes_at_wafer (r H eta rho w : ℝ) (hr : 0 < r) (hH : 0 < H) (heta : 0 < eta) (hrho : 0 < rho)
    (hw : 0 < w) :
    rho * w ^ 2 * r * (H * 0 - 0 ^ 2 / 2) / eta = 0 := by
  ring

/-- The derivative of the radial velocity v with respect to the height z is zero at the free surface, z = H. -/
theorem velocity_gradient_vanishes_at_free_surface (r H eta rho w : ℝ) (hr : 0 < r) (hH : 0 < H) (heta : 0 < eta) (hrho : 0 < rho)
    (hw : 0 < w) :
    deriv (fun z ↦ rho * w ^ 2 * r * (H * z - z ^ 2 / 2) / eta) H = 0 := by
  have hder : HasDerivAt (fun z ↦ rho * w ^ 2 * r * (H * z - z ^ 2 / 2) / eta) _ H :=
    ((((hasDerivAt_id' _).const_mul H).fun_sub (((hasDerivAt_id' _).fun_pow 2).div_const 2)).const_mul (rho * w ^ 2 * r)).div_const eta
  rw [hder.deriv]
  ring

/-- The net volume outflow per unit area and time, the radial divergence (1/r)·∂(r·q)/∂r, equals 2·rho·w²·H³/(3·eta), which does not depend on r. -/
theorem radial_divergence_of_outflow (r H eta rho w : ℝ) (hr : 0 < r) (hH : 0 < H) (heta : 0 < eta) (hrho : 0 < rho)
    (hw : 0 < w) :
    deriv (fun r ↦ r * (rho * w ^ 2 * r * H ^ 3 / (3 * eta))) r / r = 2 * rho * w ^ 2 * H ^ 3 / (3 * eta) := by
  have hder : HasDerivAt (fun r ↦ r * (rho * w ^ 2 * r * H ^ 3 / (3 * eta))) _ r :=
    (hasDerivAt_id' _).fun_mul ((((hasDerivAt_id' _).const_mul (rho * w ^ 2)).mul_const (H ^ 3)).div_const (3 * eta))
  rw [hder.deriv]
  field_simp
  ring

end RadialOutflowOfALiquidFilm
